import Mathlib

/-!
# Undamped precession and nutation in the inertial Landau–Lifshitz–Gilbert equation

The unit vector m along a film's uniform magnetisation obeys the undamped inertial equation ṁ = −γ m × (Bẑ + b) + η m × m̈, with γ, B, η > 0. The static effective field B lies along the film normal ẑ, and m stays close to ẑ. The weak transverse drive field b rotates at the angular frequency ω, positive in the sense of precession. To first order, the response (m_x + i m_y)/(b_x + i b_y) is γ/(ω₀ − ω − ηω²), with ω₀ = γB. Its poles are ω = Ω_p (precession) and ω = −Ω_n (nutation).

In the theorems, x is ηω₀, sx is √(1 + 4x), up is ηΩ_p and un is ηΩ_n. Further, y is ω₀, v is ω, q is η, and d is a dimensionless weight on the terms ω₀ and ηω² of the denominator.
-/

open Real

namespace UndampedPrecessionAndNutationInThe

/-- The precession frequency times η, given by (√(1 + 4ηω₀) − 1)/2, satisfies the equation of the free modes for ω = Ω_p. -/
theorem precession_frequency_solves_mode_equation (x sx up : ℝ) (hx : 0 < x) (esx : sx = √(1 + 4 * x)) (eup : up = (sx - 1) / 2) :
    up ^ 2 + up - x = 0 := by
  subst eup esx
  grind

/-- The nutation frequency times η, given by (√(1 + 4ηω₀) + 1)/2, satisfies the equation of the free modes for ω = −Ω_n, the sense opposite to precession. -/
theorem nutation_frequency_solves_mode_equation (x sx un : ℝ) (hx : 0 < x) (esx : sx = √(1 + 4 * x)) (eun : un = (sx + 1) / 2) :
    un ^ 2 - un - x = 0 := by
  subst eun esx
  grind

/-- For a drive at the nutation frequency that rotates in the sense of precession, ω = +Ω_n, the denominator of the response times η equals −2ηΩ_n. -/
theorem response_denominator_at_nutation_frequency_in_precession_sense (x sx un : ℝ) (hx : 0 < x) (esx : sx = √(1 + 4 * x)) (eun : un = (sx + 1) / 2) :
    x - un - un ^ 2 = (-2) * un := by
  subst eun esx
  grind

/-- The derivative of ηΩ_p with respect to ηω₀ is 1/√(1 + 4ηω₀). -/
theorem deriv_scaled_precession_frequency (x sx : ℝ) (hx : 0 < x) (esx : sx = √(1 + 4 * x)) :
    deriv (fun x ↦ (√(1 + 4 * x) - 1) / 2) x = 1 / sx := by
  subst esx
  have hder : HasDerivAt (fun x ↦ (√(1 + 4 * x) - 1) / 2) _ x :=
    (((((hasDerivAt_id' _).const_mul 4).const_add 1).sqrt (by positivity)).sub_const 1).div_const 2
  rw [hder.deriv]
  ring

/-- The response divided by its static value γ/ω₀ has the derivative 1/ω₀ with respect to the drive frequency ω at ω = 0. -/
theorem deriv_relative_response_at_zero_drive_frequency (y q : ℝ) (hy : 0 < y) (hq : 0 < q) (hne : y - 0 - q * 0 ^ 2 ≠ 0) :
    deriv (fun v ↦ y / (y - v - q * v ^ 2)) 0 = 1 / y := by
  have hder : HasDerivAt (fun v ↦ y / (y - v - q * v ^ 2)) _ 0 :=
    (hasDerivAt_const _ y).fun_div (((hasDerivAt_id' _).const_sub y).fun_sub (((hasDerivAt_id' _).fun_pow 2).const_mul q)) (by positivity)
  rw [hder.deriv]
  grind

/-- For ω > 0, the response divided by −γ/ω, with the terms ω₀ and ηω² both weighted by d, has the derivative ω₀/ω − ηω with respect to d at d = 0. -/
theorem first_order_field_and_inertia_correction_to_response (v y q : ℝ) (hv : 0 < v) (hy : 0 < y) (hq : 0 < q) (hne : 0 * y - v - 0 * q * v ^ 2 ≠ 0) :
    deriv (fun d ↦ (-v) / (d * y - v - d * q * v ^ 2)) 0 = y / v - q * v := by
  have hder : HasDerivAt (fun d ↦ (-v) / (d * y - v - d * q * v ^ 2)) _ 0 :=
    (hasDerivAt_const _ (-v)).fun_div ((((hasDerivAt_id' _).mul_const y).sub_const v).fun_sub (((hasDerivAt_id' _).mul_const q).mul_const (v ^ 2))) (by positivity)
  rw [hder.deriv]
  grind

end UndampedPrecessionAndNutationInThe
